import Mathlib

/-!
# Residues of a 1.5-bit cyclic analog-to-digital converter

A cyclic converter with reference voltage v > 0 compares a voltage V with two thresholds in each cycle. It chooses the digit D = +1 above the upper threshold, 0 between the thresholds and −1 at or below the lower one, and passes the residue 2V − D·v to the next cycle. The amplifier is assumed to have gain exactly 2 and no offset, noise or saturation. The input voltage is u, taken positive here, and d1, d2, d3 are the digits of the first three cycles, treated as arbitrary real numbers. The nominal thresholds +v/4 and −v/4 are shifted by comparator offsets, and w > 0 is the larger of the two offset magnitudes. The upper threshold thus lies between v/4 − w and v/4 + w, and the lower one is at most −v/4 + w.
-/

open Real

namespace ResiduesOfABitCyclicAnalog

/-- The residue after three cycles, divided by 8, equals the input u minus the decoded voltage v·(d1/2 + d2/4 + d3/8), whatever the digits are. -/
theorem third_residue_over_eight_eq_input_sub_decoded_voltage (u v d1 d2 d3 : ℝ) (hu : 0 < u) (hv : 0 < v) :
    (2 * (2 * (2 * u - d1 * v) - d2 * v) - d3 * v) / 8 = u - v * (d1 / 2 + d2 / 4 + d3 / 8) := by
  ring

/-- With digit 0, the voltage v/4 + w, the highest possible upper threshold, gives the residue v/2 + 2w. -/
theorem residue_for_digit_zero_at_highest_upper_threshold (v w : ℝ) (hv : 0 < v) (hw : 0 < w) :
    2 * (v / 4 + w) = v / 2 + 2 * w := by
  ring

/-- With digit −1, the voltage −v/4 + w, the highest possible lower threshold, gives the residue v/2 + 2w. -/
theorem residue_for_digit_minus_one_at_highest_lower_threshold (v w : ℝ) (hv : 0 < v) (hw : 0 < w) :
    2 * ((-v) / 4 + w) + v = v / 2 + 2 * w := by
  ring

/-- The residue formula for digit +1, evaluated at v/4 − w, the lowest possible upper threshold, gives −(v/2 + 2w). -/
theorem residue_for_digit_plus_one_at_lowest_upper_threshold (v w : ℝ) (hv : 0 < v) (hw : 0 < w) :
    2 * (v / 4 - w) - v = -(v / 2 + 2 * w) := by
  ring

end ResiduesOfABitCyclicAnalog
